import Mathlib

/-!
# Tungsten transport and saturation in a model tungsten–halogen lamp

A tungsten filament and a coaxial lamp wall exchange tungsten by steady radial diffusion through buffer gas with dilute iodine and oxygen. All species share one diffusion coefficient; Cd, its product with the total concentration, is uniform. Contents are counted per buffer atom. r is the radius, ra the filament radius, ra(1+w) the wall radius; la and lb are the tungsten contents at filament and wall. Define G = 2π·Cd/log(1+w) and sv = log(r/ra)/log(1+w).

In a model cycle without deposit, vapour (content y0 at the filament, 0 at the wall) becomes a carrier (absent at the filament) at rate γ·(vapour content − carrier content); k² = 2γ(2πr/G)²·Cd is constant.

In a tungsten-saturated model gas, vv is the atomic oxygen pressure; W, WO and O₂ have pressures kW, k1·vv and kO·vv², and WO₂ and WO₂I₂ together bb·vv², all in units of standard pressure.
-/

open Real

namespace TungstenTransportAndSaturationInA

/-- For a tungsten content that runs linearly in log r from la at the filament to lb at the wall, the outward diffusive flow per unit length, −2πr·Cd times the radial derivative of the content, equals G·(la − lb) at every radius. -/
theorem logarithmic_profile_flow_eq_conductance_mul_content_difference (r Cd ra w la lb : ℝ) (hr : 0 < r) (hCd : 0 < Cd) (hra : 0 < ra) (hw : 0 < w)
    (hla : 0 < la) (hlb : 0 < lb) (hne : log (1 + w) ≠ 0) :
    (-2) * π * r * Cd * deriv (fun r ↦ la + (lb - la) * log (r / ra) / log (1 + w)) r = 2 * π * Cd / log (1 + w) * (la - lb) := by
  have hder : HasDerivAt (fun r ↦ la + (lb - la) * log (r / ra) / log (1 + w)) _ r :=
    (((((hasDerivAt_id' _).div_const ra).log (by positivity)).const_mul (lb - la)).div_const (log (1 + w))).const_add la
  rw [hder.deriv]
  field_simp
  ring

/-- The vapour profile of the model cycle, (y0/2)·[1 + sinh(k(1/2 − sv))/sinh(k/2)], takes the value y0 at the filament, sv = 0. -/
theorem vapour_profile_eq_y0_at_filament (y0 k : ℝ) (hy0 : 0 < y0) (hk : 0 < k) :
    y0 / 2 * (1 + sinh (k * (1 / 2 - 0)) / sinh (k / 2)) = y0 := by
  field_simp
  ring

/-- At the filament, minus the derivative of the vapour profile with respect to sv, which is the outgoing vapour flow per unit length divided by G, equals y0·(k/2)·coth(k/2). -/
theorem vapour_profile_slope_at_filament (y0 k : ℝ) (hy0 : 0 < y0) (hk : 0 < k) :
    -deriv (fun sv ↦ y0 / 2 * (1 + sinh (k * (1 / 2 - sv)) / sinh (k / 2))) 0 = y0 * k / 2 * cosh (k / 2) / sinh (k / 2) := by
  have hder : HasDerivAt (fun sv ↦ y0 / 2 * (1 + sinh (k * (1 / 2 - sv)) / sinh (k / 2))) _ 0 :=
    (((((hasDerivAt_id' _).const_sub (1 / 2)).const_mul k).sinh.div_const (sinh (k / 2))).const_add 1).const_mul (y0 / 2)
  rw [hder.deriv]
  ring

/-- In the saturated model gas, the tungsten element pressure kW + k1·vv + bb·vv² equals half the oxygen element pressure (1 + k1)·vv + 2(kO + bb)·vv², minus the shortfall (1 − k1)·vv/2 + kO·vv² − kW. An element pressure is the sum of the partial pressures, each weighted by the number of atoms of that element in the molecule. -/
theorem saturated_tungsten_pressure_eq_half_oxygen_pressure_sub_shortfall (k1 kO kW bb vv : ℝ) (hk1 : 0 < k1) (hkO : 0 < kO) (hkW : 0 < kW) (hbb : 0 < bb)
    (hvv : 0 < vv) :
    kW + k1 * vv + bb * vv ^ 2 = ((1 + k1) * vv + 2 * (kO + bb) * vv ^ 2) / 2 - ((1 - k1) * vv / 2 + kO * vv ^ 2 - kW) := by
  ring

end TungstenTransportAndSaturationInA
